import Mathlib

/-!
# Electron flux at the high–low rear junction of a silicon photodiode

A short-circuited silicon photodiode has a p-type base with a rear p⁺ layer. Electrons diffuse in steady state at low injection; fluxes count positive rearwards.

For the layer, which has no generation, w is its width, x the distance from its inner edge, D and L its electron diffusion coefficient and diffusion length, and S the recombination velocity at its outer face. The cosh–sinh quotient is the excess electron density divided by its inner-edge value.

For the base, W is its thickness, x the distance from the front junction, D its electron diffusion coefficient, g the uniform generation rate per volume, and S the effective recombination velocity presented by the layer. The base has no bulk recombination, and its excess electron density, the quadratic in x, vanishes at x = 0. All parameters are positive.
-/

open Real

namespace ElectronFluxAtTheHighLow

/-- At the outer face of the p⁺ layer, x = w, the diffusion flux of the normalised excess density profile equals the surface recombination velocity S times the value of the profile there. -/
theorem layer_profile_satisfies_outer_face_condition (w L D S : ℝ) (hw : 0 < w) (hL : 0 < L) (hD : 0 < D) (hS : 0 < S) :
    (-D) * deriv (fun x ↦ (cosh ((w - x) / L) + S * L / D * sinh ((w - x) / L)) / (cosh (w / L) + S * L / D * sinh (w / L))) w = S * ((cosh ((w - w) / L) + S * L / D * sinh ((w - w) / L)) / (cosh (w / L) + S * L / D * sinh (w / L))) := by
  have hder : HasDerivAt (fun x ↦ (cosh ((w - x) / L) + S * L / D * sinh ((w - x) / L)) / (cosh (w / L) + S * L / D * sinh (w / L))) _ w :=
    ((((hasDerivAt_id' _).const_sub w).div_const L).cosh.fun_add ((((hasDerivAt_id' _).const_sub w).div_const L).sinh.const_mul (S * L / D))).div_const (cosh (w / L) + S * L / D * sinh (w / L))
  rw [hder.deriv]
  simp only [Real.sinh_eq, Real.cosh_eq, Real.tanh_eq_sinh_div_cosh]
  field_simp
  ring

/-- The electron diffusion flux into the p⁺ layer at x = 0, per unit excess density at that edge, is (D/L)·(s + tanh(w/L))/(1 + s·tanh(w/L)), where s = SL/D. -/
theorem layer_flux_at_inner_edge (w L D S : ℝ) (hw : 0 < w) (hL : 0 < L) (hD : 0 < D) (hS : 0 < S) :
    (-D) * deriv (fun x ↦ (cosh ((w - x) / L) + S * L / D * sinh ((w - x) / L)) / (cosh (w / L) + S * L / D * sinh (w / L))) 0 = D / L * (S * L / D + tanh (w / L)) / (1 + S * L / D * tanh (w / L)) := by
  have hder : HasDerivAt (fun x ↦ (cosh ((w - x) / L) + S * L / D * sinh ((w - x) / L)) / (cosh (w / L) + S * L / D * sinh (w / L))) _ 0 :=
    ((((hasDerivAt_id' _).const_sub w).div_const L).cosh.fun_add ((((hasDerivAt_id' _).const_sub w).div_const L).sinh.const_mul (S * L / D))).div_const (cosh (w / L) + S * L / D * sinh (w / L))
  rw [hder.deriv]
  simp only [Real.sinh_eq, Real.cosh_eq, Real.tanh_eq_sinh_div_cosh]
  field_simp
  ring

/-- At the rear of the base, x = W, the diffusion flux of the quadratic excess density profile equals the effective recombination velocity S times the excess density there. -/
theorem base_profile_satisfies_rear_condition (D S g W : ℝ) (hD : 0 < D) (hS : 0 < S) (hg : 0 < g) (hW : 0 < W) :
    (-D) * deriv (fun x ↦ g * W * (2 * D + S * W) * x / (2 * D * (D + S * W)) - g * x ^ 2 / (2 * D)) W = S * (g * W * (2 * D + S * W) * W / (2 * D * (D + S * W)) - g * W ^ 2 / (2 * D)) := by
  have hder : HasDerivAt (fun x ↦ g * W * (2 * D + S * W) * x / (2 * D * (D + S * W)) - g * x ^ 2 / (2 * D)) _ W :=
    (((hasDerivAt_id' _).const_mul (g * W * (2 * D + S * W))).div_const (2 * D * (D + S * W))).fun_sub ((((hasDerivAt_id' _).fun_pow 2).const_mul g).div_const (2 * D))
  rw [hder.deriv]
  field_simp
  ring

/-- At the rear, x = W, the excess density profile of the base takes the value gW²/(2(D + SW)). -/
theorem base_excess_density_at_rear (D S g W : ℝ) (hD : 0 < D) (hS : 0 < S) (hg : 0 < g) (hW : 0 < W) :
    g * W * (2 * D + S * W) * W / (2 * D * (D + S * W)) - g * W ^ 2 / (2 * D) = g * W ^ 2 / (2 * (D + S * W)) := by
  field_simp
  ring

/-- The electron flux leaving the base through the front junction and the flux SgW²/(2(D + SW)) leaving through the rear add up to gW, the generation rate per unit area. -/
theorem front_and_rear_fluxes_sum_to_generation (D S g W : ℝ) (hD : 0 < D) (hS : 0 < S) (hg : 0 < g) (hW : 0 < W) :
    D * deriv (fun x ↦ g * W * (2 * D + S * W) * x / (2 * D * (D + S * W)) - g * x ^ 2 / (2 * D)) 0 + S * g * W ^ 2 / (2 * (D + S * W)) = g * W := by
  have hder : HasDerivAt (fun x ↦ g * W * (2 * D + S * W) * x / (2 * D * (D + S * W)) - g * x ^ 2 / (2 * D)) _ 0 :=
    (((hasDerivAt_id' _).const_mul (g * W * (2 * D + S * W))).div_const (2 * D * (D + S * W))).fun_sub ((((hasDerivAt_id' _).fun_pow 2).const_mul g).div_const (2 * D))
  rw [hder.deriv]
  field_simp
  ring

/-- The share SW/(2(D + SW)) of the generated electrons that the rear junction removes has the derivative DW/(2(D + SW)²) with respect to the effective recombination velocity S. -/
theorem rear_loss_share_derivative_in_recombination_velocity (D S W : ℝ) (hD : 0 < D) (hS : 0 < S) (hW : 0 < W) :
    deriv (fun S ↦ S * W / (2 * (D + S * W))) S = D * W / (2 * (D + S * W) ^ 2) := by
  have hder : HasDerivAt (fun S ↦ S * W / (2 * (D + S * W))) _ S :=
    ((hasDerivAt_id' _).mul_const W).fun_div ((((hasDerivAt_id' _).mul_const W).const_add D).const_mul 2) (by positivity)
  rw [hder.deriv]
  field_simp
  ring

end ElectronFluxAtTheHighLow
